import Mathlib

/-!
# Dead layer in a SrTiO₃ capacitor with nonzero surface polarisation

A dielectric film of thickness t lies between identical ideal electrodes, with uniform displacement D. Its polarisation P excludes the background response, of relative permittivity eb; vac is the vacuum permittivity. The energy density is ca·P²/2 + g·(dP/dx)²/2 + (D−P)²/(2·vac·eb), with x running across the film. Each surface adds k·P²/2 per area.

Both eu and es denote the uniform film's relative permittivity, eb + 1/(vac·ca). L = √(g/(ca+1/(vac·eb))) is the decay length of the surface disturbance of P, and Th = tanh(t/(2L)). The extrapolation length lam = g/k sets the boundary condition; lam = 0 means P vanishes at both electrodes.

At voltage V, the apparent permittivity is ε_app = D·t/(vac·V). The model's result, taken as given here, is

t/ε_app = t/es + [(es−eb)/(es·eb)]·2·L·Th/(1+lam·Th/L).
-/

open Real

namespace DeadLayerInASrtioCapacitor

/-- With eu = eb + 1/(vac·ca), the polarisation of a uniform film, D/(1 + ca·vac·eb), equals D·(eu − eb)/eu. -/
theorem uniform_polarisation_in_terms_of_permittivity (ca D eb vac eu : ℝ) (hca : 0 < ca) (hD : 0 < D) (heb : 0 < eb) (hvac : 0 < vac)
    (eeu : eu = eb + 1 / (vac * ca)) :
    D / (1 + ca * vac * eb) = D * (eu - eb) / eu := by
  subst eeu
  field_simp
  ring

/-- At lam = 0, the expression for t/ε_app equals the bulk term t/es plus the dead-layer term 2·L·Th·(es − eb)/(es·eb). -/
theorem thickness_over_apparent_permittivity_at_zero_extrapolation_length (t L es eb Th : ℝ) (ht : 0 < t) (hL : 0 < L) (hes : 0 < es) (heb : 0 < eb)
    (hne : 1 + 0 * tanh (t / (2 * L)) / L ≠ 0) (eTh : Th = tanh (t / (2 * L))) :
    t / es + (es - eb) / (es * eb) * 2 * L * tanh (t / (2 * L)) / (1 + 0 * tanh (t / (2 * L)) / L) = t / es + 2 * L * Th * (es - eb) / (es * eb) := by
  subst eTh
  ring

end DeadLayerInASrtioCapacitor
